import Mathlib

/-!
# Debye–Hückel steps toward the salt effect on solubility

A sparingly soluble salt dissolves, fully dissociated, in a dilute electrolyte without common ions. Ions are point charges, Boltzmann-distributed to first order in the mean potential ps (Debye–Hückel). kT is the thermal energy, ee the elementary charge, lb the Bjerrum length, vol the volume. Cations and anions have charge numbers z1 and −z2; a formula unit contains m1 and m2 of them. n1, n2 are their number densities in the charge density, but their numbers in the free energy.

x is the dissolved salt's concentration and xs its ideal solubility, both divided by the standard concentration. The dimensionless ionic strength is I = Ibs + ww·x, with Ibs from the added electrolyte and ww = (m1+m2)·z1·z2/2. The mean activity coefficient obeys ln γ± = −bb·√I, where bb = A·z1·z2·ln(10) and A is the base-10 Debye–Hückel constant. Saturation means γ±·x = xs.
-/

open Real

namespace DebyeHCkelStepsTowardThe

/-- For Boltzmann-distributed cations and anions with bulk number densities n1 and n2, the derivative of the charge density with respect to the potential ps, at ps = 0, is −ee²·(n1·z1² + n2·z2²)/kT. -/
theorem charge_density_slope_at_zero_potential (kT ee n1 n2 z1 z2 : ℝ) (hkT : 0 < kT) (hee : 0 < ee) (hn1 : 0 < n1) (hn2 : 0 < n2)
    (hz1 : 0 < z1) (hz2 : 0 < z2) :
    deriv (fun ps ↦ z1 * ee * n1 * exp ((-z1) * ee * ps / kT) - z2 * ee * n2 * exp (z2 * ee * ps / kT)) 0 = (-ee ^ 2) * (n1 * z1 ^ 2 + n2 * z2 ^ 2) / kT := by
  have hder : HasDerivAt (fun ps ↦ z1 * ee * n1 * exp ((-z1) * ee * ps / kT) - z2 * ee * n2 * exp (z2 * ee * ps / kT)) _ 0 :=
    ((((hasDerivAt_id' _).const_mul ((-z1) * ee)).div_const kT).exp.const_mul (z1 * ee * n1)).fun_sub ((((hasDerivAt_id' _).const_mul (z2 * ee)).div_const kT).exp.const_mul (z2 * ee * n2))
  rw [hder.deriv]
  simp
  ring

/-- For n1 cations and n2 anions in the volume vol, let κ = √(4π·lb·(n1·z1² + n2·z2²)/vol). The derivative of the excess free energy in units of kT, −vol·κ³/(12π), with respect to n1 at fixed n2, vol and lb is −z1²·lb·κ/2. -/
theorem excess_free_energy_derivative_in_ion_number (lb vol n1 n2 z1 z2 : ℝ) (hlb : 0 < lb) (hvol : 0 < vol) (hn1 : 0 < n1) (hn2 : 0 < n2)
    (hz1 : 0 < z1) (hz2 : 0 < z2) :
    deriv (fun n1 ↦ (-vol) * (√(4 * π * lb * (n1 * z1 ^ 2 + n2 * z2 ^ 2) / vol)) ^ 3 / (12 * π)) n1 = (-z1 ^ 2) * lb * √(4 * π * lb * (n1 * z1 ^ 2 + n2 * z2 ^ 2) / vol) / 2 := by
  have hder : HasDerivAt (fun n1 ↦ (-vol) * (√(4 * π * lb * (n1 * z1 ^ 2 + n2 * z2 ^ 2) / vol)) ^ 3 / (12 * π)) _ n1 :=
    ((((((((hasDerivAt_id' _).mul_const (z1 ^ 2)).add_const (n2 * z2 ^ 2)).const_mul (4 * π * lb)).div_const vol).sqrt (by positivity)).fun_pow 3).const_mul (-vol)).div_const (12 * π)
  rw [hder.deriv]
  field_simp
  ring

/-- In a neutral formula unit, where the anion's charge number has magnitude z2 = m1·z1/m2, the sum of squared charge numbers m1·z1² + m2·z2² equals (m1 + m2)·z1·z2. -/
theorem sum_of_squared_charges_in_neutral_formula_unit (z1 m1 m2 : ℝ) (hz1 : 0 < z1) (hm1 : 0 < m1) (hm2 : 0 < m2) :
    m1 * z1 ^ 2 + m2 * (m1 * z1 / m2) ^ 2 = (m1 + m2) * z1 * (m1 * z1 / m2) := by
  field_simp
  ring

/-- The function ln(x/xs) − bb·√I, whose vanishing is the saturation condition, has derivative (1 − q)/x with respect to x, where I = Ibs + ww·x and q = bb·ww·x/(2√I). -/
theorem saturation_function_derivative_in_concentration (x bb ww Ibs xs : ℝ) (hx : 0 < x) (hbb : 0 < bb) (hww : 0 < ww) (hIbs : 0 < Ibs)
    (hxs : 0 < xs) :
    deriv (fun x ↦ log (x / xs) - bb * √(Ibs + ww * x)) x = (1 - bb * ww * x / (2 * √(Ibs + ww * x))) / x := by
  have hder : HasDerivAt (fun x ↦ log (x / xs) - bb * √(Ibs + ww * x)) _ x :=
    (((hasDerivAt_id' _).div_const xs).log (by positivity)).fun_sub (((((hasDerivAt_id' _).const_mul ww).const_add Ibs).sqrt (by positivity)).const_mul bb)
  rw [hder.deriv]
  field_simp

/-- The quantity q = bb·ww·x/(2√I) in the slope of the saturation function, with I = Ibs + ww·x, has derivative bb·ww·(2·Ibs + ww·x)/(4·(√I)³) with respect to x. -/
theorem saturation_slope_parameter_derivative_in_concentration (x bb ww Ibs : ℝ) (hx : 0 < x) (hbb : 0 < bb) (hww : 0 < ww) (hIbs : 0 < Ibs) :
    deriv (fun x ↦ bb * ww * x / (2 * √(Ibs + ww * x))) x = bb * ww * (2 * Ibs + ww * x) / (4 * (√(Ibs + ww * x)) ^ 3) := by
  have hder : HasDerivAt (fun x ↦ bb * ww * x / (2 * √(Ibs + ww * x))) _ x :=
    ((hasDerivAt_id' _).const_mul (bb * ww)).fun_div (((((hasDerivAt_id' _).const_mul ww).const_add Ibs).sqrt (by positivity)).const_mul 2) (by positivity)
  rw [hder.deriv]
  field_simp
  rw [Real.sq_sqrt (by positivity)]
  ring

end DebyeHCkelStepsTowardThe
